import Mathlib

/-!
# Depolarisation of adatom dipoles on a metal surface

Adatoms on a metal are modelled as equal point dipoles in vacuum, normal to one plane, on a square or triangular lattice of fixed type. The moment p of each is the moment p₀ ≠ 0 of an isolated adatom plus the part induced by the field of the others. Moments are positive when the positive end points away from the metal. p₀ and the polarisability volume α do not depend on density; further image fields are neglected.

n is the number of adatoms per unit area, and c = ξα, where ξ is n^(−3/2) times the sum of 1/r³ over the distances r from one adatom to all others. x stands for c·n^(3/2). Relative to the clean surface, the work function changes by −(e·p₀/ε₀)·n/(1 + x), with elementary charge e > 0 and vacuum permittivity ε₀.
-/

open Real

namespace DepolarisationOfAdatomDipolesOnA

/-- The relative moment p/p₀ = 1/(1 + x) satisfies the self-consistency condition p/p₀ = 1 − x·(p/p₀). -/
theorem depolarised_moment_satisfies_self_consistency (x : ℝ) (hx : 0 < x) :
    1 - x * (1 / (1 + x)) = 1 / (1 + x) := by
  field_simp
  ring

/-- The dipole moment per unit area, divided by p₀, is n/(1 + x) with x = c·n^(3/2). Its derivative with respect to the adatom density n is (1 − x/2)/(1 + x)². -/
theorem deriv_dipole_moment_per_area (n c : ℝ) (hn : 0 < n) (hc : 0 < c) :
    deriv (fun n ↦ n / (1 + c * (√n) ^ 3)) n = (1 - c * (√n) ^ 3 / 2) / (1 + c * (√n) ^ 3) ^ 2 := by
  have hder : HasDerivAt (fun n ↦ n / (1 + c * (√n) ^ 3)) _ n :=
    (hasDerivAt_id' _).fun_div (((((hasDerivAt_id' _).sqrt (by positivity)).fun_pow 3).const_mul c).const_add 1) (by positivity)
  rw [hder.deriv]
  grind

/-- The logarithmic derivative d ln(p/p₀)/d ln n of the relative moment p/p₀ = 1/(1 + x), with x = c·n^(3/2), is −(3/2)·x/(1 + x). -/
theorem log_deriv_moment_wrt_log_density (n c : ℝ) (hn : 0 < n) (hc : 0 < c) :
    n * deriv (fun n ↦ log (1 / (1 + c * (√n) ^ 3))) n = (-3) / 2 * c * (√n) ^ 3 / (1 + c * (√n) ^ 3) := by
  have hder : HasDerivAt (fun n ↦ log (1 / (1 + c * (√n) ^ 3))) _ n :=
    ((hasDerivAt_const _ 1).fun_div (((((hasDerivAt_id' _).sqrt (by positivity)).fun_pow 3).const_mul c).const_add 1) (by positivity)).log (by positivity)
  rw [hder.deriv]
  grind

end DepolarisationOfAdatomDipolesOnA
